import Mathlib

/-!
# Local-field factors and an angular identity for the hyperpolarisability of a pair of polarisable spheres

Two isotropic polarisable points (spheres) lie a distance r apart on the z axis in a uniform static field, coupled only by point-dipole fields, without fluctuations. The pair's second hyperpolarisability depends on the local-field factors, the first-order ratios of local to applied field.

In the first two theorems, A1 and A2 are the polarisability volumes αₙ/(4πε₀), and lam = 1/r³. Sphere 1 has the factor (1 + t·A2)/(1 − t²·A1·A2), taken as given, with coupling t = 2·lam along the axis and t = −lam across it; fz1 and fx1 denote these parallel and perpendicular factors.

In the last theorem, both spheres have polarisability volume a, and lam instead means a/r³. Their factors are f∥ = 1/(1 − 2·lam) and f⊥ = 1/(1 + lam).

With θ the angle between field and axis, cs = cos θ, and Ptwo is the Legendre polynomial P₂(cos θ).
-/

open Real

namespace LocalFieldFactorsAndAnAngular

/-- With the axial coupling t = 2·lam, the local-field factor of sphere 1 equals the parallel factor fz1 = (1 + 2·A2·lam)/(1 − 4·A1·A2·lam²). -/
theorem local_field_factor_at_axial_coupling (A1 A2 lam fz1 : ℝ) (hA1 : 0 < A1) (hA2 : 0 < A2) (hlam : 0 < lam)
    (hne : 1 - 4 * A1 * A2 * lam ^ 2 ≠ 0) (hne1 : 1 - (2 * lam) ^ 2 * A1 * A2 ≠ 0)
    (efz1 : fz1 = (1 + 2 * A2 * lam) / (1 - 4 * A1 * A2 * lam ^ 2)) :
    (1 + 2 * lam * A2) / (1 - (2 * lam) ^ 2 * A1 * A2) = fz1 := by
  subst efz1
  ring

/-- With the transverse coupling t = −lam, the local-field factor of sphere 1 equals the perpendicular factor fx1 = (1 − A2·lam)/(1 − A1·A2·lam²). -/
theorem local_field_factor_at_transverse_coupling (A1 A2 lam fx1 : ℝ) (hA1 : 0 < A1) (hA2 : 0 < A2) (hlam : 0 < lam)
    (hne : 1 - A1 * A2 * lam ^ 2 ≠ 0) (hne1 : 1 - (-lam) ^ 2 * A1 * A2 ≠ 0)
    (efx1 : fx1 = (1 - A2 * lam) / (1 - A1 * A2 * lam ^ 2)) :
    (1 + (-lam) * A2) / (1 - (-lam) ^ 2 * A1 * A2) = fx1 := by
  subst efx1
  ring

/-- The Legendre polynomial P₂ = (3cos²θ − 1)/2 equals cos⁴θ + (1/2)cos²θ sin²θ − (1/2)sin⁴θ, with sin²θ written as 1 − cs². -/
theorem legendre_two_as_quartic_in_cos_and_sin (cs Ptwo : ℝ) (ePtwo : Ptwo = (3 * cs ^ 2 - 1) / 2) :
    Ptwo = cs ^ 4 + cs ^ 2 * (1 - cs ^ 2) / 2 - (1 - cs ^ 2) ^ 2 / 2 := by
  subst ePtwo
  ring

/-- For like spheres with lam = a/r³ positive and different from 1/2, the mean (f∥ + 2f⊥)/3 of the three local-field factors equals (1 − lam)/(1 − lam − 2·lam²). -/
theorem mean_local_field_factor_of_like_spheres (lam : ℝ) (hlam : 0 < lam) (hne : 1 - 2 * lam ≠ 0) (hne1 : 1 - lam - 2 * lam ^ 2 ≠ 0) :
    (1 / (1 - 2 * lam) + 2 / (1 + lam)) / 3 = (1 - lam) / (1 - lam - 2 * lam ^ 2) := by
  field_simp
  ring

end LocalFieldFactorsAndAnAngular
